import Mathlib

/-!
# Ion transit times in an expanding pulsed plasma sheath

A wafer stepped to a constant negative voltage draws collisionless ions, initially at rest, from a uniform plasma across an electron-free sheath of thickness s, whose edge advances at speed v. Let s₀ be the initial matrix-sheath thickness, ω the ion plasma frequency, N the ions in flight per area and τ the transit time; Q marks quasi-static (Child) values.

In the first theorem, ep is η = (2/3)(s₀/s)², the quasi-static relative growth per transit, and pp is p = −d(ln v)/d(ln s).

In the second, Sx is S = s/s₀, so η = 2/(3Sx²) and ωτ_Q = 3Sx. The edge moves as ωt = (3/2)(S³ − 2kS) + constant; kk is k (2/5 for the first-order corrected motion), and Th is the present ωt minus that constant. Sb is the scaled edge position (s−q)/s₀ a distance q back, and w = q/(ηs).
-/

open Real

namespace IonTransitTimesInAnExpanding

/-- With the first-order expressions N/N_Q = 1 + (1/3 + p/20)η and v/v_Q = 1 + (1 − 3p/10)η inserted, the transit-time ratio τ/τ_Q = (N/N_Q)(1 − pη(N/N_Q)/2)/(v/v_Q) has the derivative −2/3 − 3p/20 with respect to η at η = 0, for p > 0. -/
theorem transit_time_first_order_coefficient (pp : ℝ) (hpp : 0 < pp) (hne : 1 + (1 - 3 * pp / 10) * 0 ≠ 0) :
    deriv (fun ep ↦ (1 + (1 / 3 + pp / 20) * ep) * (1 - pp * ep * (1 + (1 / 3 + pp / 20) * ep) / 2) / (1 + (1 - 3 * pp / 10) * ep)) 0 = (-2) / 3 - 3 * pp / 20 := by
  have hder : HasDerivAt (fun ep ↦ (1 + (1 / 3 + pp / 20) * ep) * (1 - pp * ep * (1 + (1 / 3 + pp / 20) * ep) / 2) / (1 + (1 - 3 * pp / 10) * ep)) _ 0 :=
    ((((hasDerivAt_id' _).const_mul (1 / 3 + pp / 20)).const_add 1).fun_mul (((((hasDerivAt_id' _).const_mul pp).fun_mul (((hasDerivAt_id' _).const_mul (1 / 3 + pp / 20)).const_add 1)).div_const 2).const_sub 1)).fun_div (((hasDerivAt_id' _).const_mul (1 - 3 * pp / 10)).const_add 1) (by positivity)
  rw [hder.deriv]
  ring

/-- For the edge motion ωt = (3/2)(S³ − 2kS) + constant, with k, S and w positive, the time since the edge passed the position s − ηsw, in units of τ_Q, is exactly (1 − kη)w − ηw² + η²w³/3. -/
theorem layer_age_is_cubic_in_scaled_distance (w kk Sx Sb Th : ℝ) (hw : 0 < w) (hkk : 0 < kk) (hSx : 0 < Sx)
    (eSb : Sb = Sx - 2 * w / (3 * Sx)) (eTh : Th = 3 * (Sx ^ 3 - 2 * kk * Sx) / 2) :
    (Th - 3 * (Sb ^ 3 - 2 * kk * Sb) / 2) / (3 * Sx) = (1 - kk * (2 / (3 * Sx ^ 2))) * w - 2 / (3 * Sx ^ 2) * w ^ 2 + (2 / (3 * Sx ^ 2)) ^ 2 * w ^ 3 / 3 := by
  subst eTh eSb
  field_simp
  ring

end IonTransitTimesInAnExpanding
